import Mathlib

/-!
# Limiting sheet resistance of a silicide over a raised shallow junction

A metal layer of thickness t reacts with silicon to form a flat silicide film of constant resistivity rs. It consumes silicon of thickness aa·t from the top and forms silicide of thickness bb·t, so the sheet resistance is rs/(bb·t). Beforehand, epitaxy raises the silicon surface by H. A fixed junction lies at depth X below the original surface, and the silicide must stay a leakage margin M0 above it. The silicon budget, the greatest thickness that may be consumed, is thus X + H − M0; the limiting sheet resistance is that of the film which uses it up. Converting a monosilicide MSi to MSi₂ doubles the silicon consumed. With fractional tolerances dd and ff, the metal thickness varies within t(1 ± dd) and the epitaxial thickness within H(1 ± ff), t and H being nominal values.
-/

open Real

namespace LimitingSheetResistanceOfASilicide

/-- The derivative of the sheet resistance rs/(bb·t) with respect to the metal thickness t is −rs/(bb·t²). -/
theorem sheet_resistance_deriv_metal_thickness (t rs bb : ℝ) (ht : 0 < t) (hrs : 0 < rs) (hbb : 0 < bb) :
    deriv (fun t ↦ rs / (bb * t)) t = (-rs) / (bb * t ^ 2) := by
  have hder : HasDerivAt (fun t ↦ rs / (bb * t)) _ t :=
    (hasDerivAt_const _ rs).fun_div ((hasDerivAt_id' _).const_mul bb) (by positivity)
  rw [hder.deriv]
  field_simp
  ring

/-- At the metal thickness (X + H − M0)/aa, which uses up the silicon budget, the sheet resistance equals rs·aa/(bb·(X + H − M0)). -/
theorem sheet_resistance_at_full_silicon_budget (rs aa bb X H M0 : ℝ) (hrs : 0 < rs) (haa : 0 < aa) (hbb : 0 < bb) (hX : 0 < X)
    (hH : 0 < H) (hM0 : 0 < M0) (hne : bb * ((X + H - M0) / aa) ≠ 0)
    (hne1 : bb * (X + H - M0) ≠ 0) :
    rs / (bb * ((X + H - M0) / aa)) = rs * aa / (bb * (X + H - M0)) := by
  field_simp

/-- The derivative of the limiting sheet resistance rs·aa/(bb·(X + H − M0)) with respect to the epitaxial thickness H is −rs·aa/(bb·(X + H − M0)²). -/
theorem limiting_sheet_resistance_deriv_epitaxial_thickness (rs aa bb X H M0 : ℝ) (hrs : 0 < rs) (haa : 0 < aa) (hbb : 0 < bb) (hX : 0 < X)
    (hH : 0 < H) (hM0 : 0 < M0) (hne : bb * (X + H - M0) ≠ 0)
    (hne1 : bb * (X + H - M0) ^ 2 ≠ 0) :
    deriv (fun H ↦ rs * aa / (bb * (X + H - M0))) H = (-rs) * aa / (bb * (X + H - M0) ^ 2) := by
  have hder : HasDerivAt (fun H ↦ rs * aa / (bb * (X + H - M0))) _ H :=
    (hasDerivAt_const _ (rs * aa)).fun_div ((((hasDerivAt_id' _).const_add X).sub_const M0).const_mul bb) hne
  rw [hder.deriv]
  field_simp
  ring

/-- Twice the silicon budget, the depth below the raised surface reached when a monosilicide made at the limit converts to MSi₂, minus the junction depth X + H below that surface, equals X + H − 2·M0. -/
theorem disilicide_interface_depth_minus_junction_depth (X H M0 : ℝ) (hX : 0 < X) (hH : 0 < H) (hM0 : 0 < M0) :
    2 * (X + H - M0) - (X + H) = X + H - 2 * M0 := by
  ring

/-- Take the nominal metal thickness (X + H·(1 − ff) − M0)/(aa·(1 + dd)), at which the thickest metal on the thinnest epitaxy just reaches the margin. The sheet resistance where the metal is thinnest then equals rs·aa·(1 + dd)/(bb·(1 − dd)·(X + H·(1 − ff) − M0)). -/
theorem sheet_resistance_at_thinnest_metal_with_tolerances (rs aa bb X H M0 dd ff : ℝ) (hrs : 0 < rs) (haa : 0 < aa) (hbb : 0 < bb) (hX : 0 < X)
    (hH : 0 < H) (hM0 : 0 < M0) (hdd : 0 < dd) (hff : 0 < ff)
    (hne : bb * ((X + H * (1 - ff) - M0) / (aa * (1 + dd))) * (1 - dd) ≠ 0)
    (hne1 : bb * (1 - dd) * (X + H * (1 - ff) - M0) ≠ 0) :
    rs / (bb * ((X + H * (1 - ff) - M0) / (aa * (1 + dd))) * (1 - dd)) = rs * aa * (1 + dd) / (bb * (1 - dd) * (X + H * (1 - ff) - M0)) := by
  field_simp

end LimitingSheetResistanceOfASilicide
